import Mathlib

/-!
# Forward echo of an atomic frequency comb

An atomic frequency comb is an absorption profile with frequency period Δ, here in a uniform slab. A weak pulse, shorter than 1/Δ and spectrally much narrower than the comb, produces a forward echo after 1/Δ. Without decay, the echo efficiency is D²·exp(−D)·h, where D is the period-averaged optical depth, a₁ the profile's first Fourier coefficient, and h = |a₁/D|².

In the first theorem, x is the distance into the slab divided by its length, Dv is D, and av is a₁, taken real and positive. Amplitudes are relative to the incident pulse. In the second, Dv is again D. In the third, for square teeth, Dv is instead the peak optical depth and x is π/F, where the finesse F is Δ divided by the tooth width. The efficiency is then (Dv/π)²·sin²x·exp(−Dv·x/π).
-/

open Real

namespace ForwardEchoOfAnAtomicFrequency

/-- The first-echo amplitude u₁(x) = −av·x·exp(−Dv·x/2) satisfies u₁′ = −(Dv/2)·u₁ − av·u₀, where u₀(x) = exp(−Dv·x/2) is the amplitude of the attenuated input pulse. -/
theorem first_echo_amplitude_solves_propagation_equation (x Dv av : ℝ) (hx : 0 < x) (hDv : 0 < Dv) (hav : 0 < av) :
    deriv (fun x ↦ (-av) * x * exp ((-Dv) * x / 2)) x = (-(Dv / 2)) * ((-av) * x * exp ((-Dv) * x / 2)) - av * exp ((-Dv) * x / 2) := by
  have hder : HasDerivAt (fun x ↦ (-av) * x * exp ((-Dv) * x / 2)) _ x :=
    ((hasDerivAt_id' _).const_mul (-av)).fun_mul (((hasDerivAt_id' _).const_mul (-Dv)).div_const 2).exp
  rw [hder.deriv]
  ring

/-- The factor Dv²·exp(−Dv) of the forward echo efficiency has the derivative Dv·(2 − Dv)·exp(−Dv) with respect to the mean optical depth Dv. -/
theorem deriv_forward_efficiency_depth_factor (Dv : ℝ) (hDv : 0 < Dv) :
    deriv (fun Dv ↦ Dv ^ 2 * exp (-Dv)) Dv = Dv * (2 - Dv) * exp (-Dv) := by
  have hder : HasDerivAt (fun Dv ↦ Dv ^ 2 * exp (-Dv)) _ Dv :=
    ((hasDerivAt_id' _).fun_pow 2).fun_mul (hasDerivAt_id' _).fun_neg.exp
  rw [hder.deriv]
  ring

/-- For square teeth of fixed peak depth Dv, the factor sin²x·exp(−Dv·x/π) of the forward echo efficiency has the logarithmic derivative 2·cot x − Dv/π with respect to x = π/F, wherever sin x ≠ 0. -/
theorem log_deriv_square_teeth_efficiency_factor (x Dv : ℝ) (hx : 0 < x) (hDv : 0 < Dv) (hne : (sin x) ^ 2 * exp ((-Dv) * x / π) ≠ 0)
    (hne1 : sin x ≠ 0) :
    deriv (fun x ↦ (sin x) ^ 2 * exp ((-Dv) * x / π)) x / ((sin x) ^ 2 * exp ((-Dv) * x / π)) = 2 * cos x / sin x - Dv / π := by
  have hder : HasDerivAt (fun x ↦ (sin x) ^ 2 * exp ((-Dv) * x / π)) _ x :=
    ((hasDerivAt_id' _).sin.fun_pow 2).fun_mul (((hasDerivAt_id' _).const_mul (-Dv)).div_const π).exp
  rw [hder.deriv]
  field_simp
  ring

end ForwardEchoOfAnAtomicFrequency
